import Mathlib

/-!
# Solute segregation beneath a rotating crystal and the equivalent unstirred film

A rotating crystal grows at speed Vs from a melt containing a dilute solute of diffusivity Ds and equilibrium segregation coefficient ks. At distance z from the planar interface, melt approaches it at speed Vs + Bs·z², where Bs·z² is the leading near-interface term of the rotation-driven inflow. In this approximation the steady concentration C(z) obeys Ds·C″ = −(Vs + Bs·z²)·C′, primes denoting derivatives in z. Solute balance at the interface gives the effective segregation coefficient (crystal concentration over bulk melt concentration) as ks/(1 − (1 − ks)·Vs·I/Ds), where the length I is the integral of C′(z)/C′(0) over the melt. In the film model, the melt is unstirred within a thickness ds and fully mixed beyond. Ifilm is this model's length I, the integral of exp(−Vs·z/Ds) from 0 to ds, and kfilm is its effective segregation coefficient.
-/

open Real

namespace SoluteSegregationBeneathARotatingCrystal

/-- For positive z, Ds, Vs and Bs, the normalized concentration gradient g(z) = exp(−Vs·z/Ds − Bs·z³/(3·Ds)) satisfies the steady convection–diffusion equation Ds·dg/dz = −(Vs + Bs·z²)·g. -/
theorem gradient_profile_solves_convection_diffusion (z Ds Vs Bs : ℝ) (hz : 0 < z) (hDs : 0 < Ds) (hVs : 0 < Vs) (hBs : 0 < Bs) :
    Ds * deriv (fun z ↦ exp ((-Vs) * z / Ds - Bs * z ^ 3 / (3 * Ds))) z = (-(Vs + Bs * z ^ 2)) * exp ((-Vs) * z / Ds - Bs * z ^ 3 / (3 * Ds)) := by
  have hder : HasDerivAt (fun z ↦ exp ((-Vs) * z / Ds - Bs * z ^ 3 / (3 * Ds))) _ z :=
    ((((hasDerivAt_id' _).const_mul (-Vs)).div_const Ds).fun_sub ((((hasDerivAt_id' _).fun_pow 3).const_mul Bs).div_const (3 * Ds))).exp
  rw [hder.deriv]
  field_simp
  ring

/-- For positive Ds, Vs, ds and ks and nonzero denominators, inserting Ifilm = (Ds/Vs)·(1 − exp(−Vs·ds/Ds)) into ks/(1 − (1 − ks)·Vs·Ifilm/Ds) gives the Burton–Prim–Slichter expression kfilm = ks/(ks + (1 − ks)·exp(−Vs·ds/Ds)). -/
theorem film_length_gives_burton_prim_slichter (Ds Vs ds ks Ifilm kfilm : ℝ) (hDs : 0 < Ds) (hVs : 0 < Vs) (hds : 0 < ds) (hks : 0 < ks)
    (hne : ks + (1 - ks) * exp ((-Vs) * ds / Ds) ≠ 0)
    (hne1 : 1 - (1 - ks) * Vs * Ifilm / Ds ≠ 0)
    (eIfilm : Ifilm = Ds / Vs * (1 - exp ((-Vs) * ds / Ds)))
    (ekfilm : kfilm = ks / (ks + (1 - ks) * exp ((-Vs) * ds / Ds))) :
    ks / (1 - (1 - ks) * Vs * Ifilm / Ds) = kfilm := by
  subst ekfilm eIfilm
  field_simp
  ring

end SoluteSegregationBeneathARotatingCrystal
